import Mathlib

/-!
# Energy of canted spins in a doped antiferromagnetic semiconductor

Classical spins of length SS form two sublattices at angle θ, at zero temperature and without applied field or anisotropy. Each site has zz bonds to the other sublattice, each with exchange energy JJ·SS²·cos θ. There are xx conduction electrons per magnetic site, all given the energy of the band bottom. They hop with amplitude −tt, and their spins are strongly coupled to the local spins. Electrostatic energy is left out.

With q = cos(θ/2), the energy per magnetic site is zz·JJ·SS²·(q² − 1/2) − zz·xx·tt·q, up to constants per electron. Emin is its value in the uniform canted state, where q = xx·tt/(2·JJ·SS²); this requires q ≤ 1. The symbol dd is a shift in doping, with xx + dd and xx − dd both in the canted range.
-/

open Real

namespace EnergyOfCantedSpinsInA

/-- At cos(θ/2) = xx·tt/(2·JJ·SS²), the energy per magnetic site is −zz·JJ·SS²/2 − zz·tt²·xx²/(4·JJ·SS²). -/
theorem energy_at_canting_angle (zz JJ SS tt xx Emin : ℝ) (hzz : 0 < zz) (hJJ : 0 < JJ) (hSS : 0 < SS) (htt : 0 < tt)
    (hxx : 0 < xx)
    (eEmin : Emin = (-zz) * JJ * SS ^ 2 / 2 - zz * tt ^ 2 * xx ^ 2 / (4 * JJ * SS ^ 2)) :
    zz * JJ * SS ^ 2 * ((xx * tt / (2 * JJ * SS ^ 2)) ^ 2 - 1 / 2) - zz * xx * tt * (xx * tt / (2 * JJ * SS ^ 2)) = Emin := by
  subst eEmin
  field_simp
  ring

/-- If half the sites have doping xx + dd and the other half xx − dd, the average canted-state energy per site differs from that at uniform doping xx by −zz·tt²·dd²/(4·JJ·SS²). -/
theorem energy_change_under_doping_modulation (zz JJ SS tt xx dd Emin : ℝ) (hzz : 0 < zz) (hJJ : 0 < JJ) (hSS : 0 < SS) (htt : 0 < tt)
    (hxx : 0 < xx) (hdd : 0 < dd)
    (eEmin : Emin = (-zz) * JJ * SS ^ 2 / 2 - zz * tt ^ 2 * xx ^ 2 / (4 * JJ * SS ^ 2)) :
    ((-zz) * JJ * SS ^ 2 / 2 - zz * tt ^ 2 * (xx + dd) ^ 2 / (4 * JJ * SS ^ 2) + ((-zz) * JJ * SS ^ 2 / 2 - zz * tt ^ 2 * (xx - dd) ^ 2 / (4 * JJ * SS ^ 2))) / 2 - Emin = (-zz) * tt ^ 2 * dd ^ 2 / (4 * JJ * SS ^ 2) := by
  subst eEmin
  ring

end EnergyOfCantedSpinsInA
